import Mathlib

/-!
# Cooper-pair box near charge degeneracy: charge-state energies and sensitivity of the mean charge

A Cooper-pair box with charging energy EC = e²/2C (C: total island capacitance), Josephson energy EJ and gate charge ng has electrostatic energy 4EC(nq−ng)² with nq excess pairs. Assume no quasiparticles, EJ ≪ 4EC and ng near 1/2, so states 0 and 1 dominate. Their electrostatic energies have mean Ē and difference ε = 4EC(1−2ng).

The two-level transition frequency is f = √(ss²(xx−xz)²+fj²). Here fj = EJ/h, xx is the gate voltage, xz its value at degeneracy, and ss = 8EC/(hVp) the asymptotic slope, with Vp the gate-voltage period. The mixing angle obeys cosθ = −ss(xx−xz)/f and sinθ = fj/f; the ground state's mean pair number is ⟨n⟩ = (1−cosθ)/2.

Eliminating states −1 and 2 shifts the diagonal energies of states 0 (upper sign) and 1 (lower sign) by −(EJ²/4)/(8EC−yy), where yy = E±3ε/2 and E is the energy eigenvalue measured from Ē.
-/

open Real

namespace CooperPairBoxNearChargeDegeneracy

/-- Measured from Ē = 4EC(1/4 + (ng − 1/2)²), the electrostatic energy of the state with nq excess pairs is 4EC·nq(nq − 1) + ε(nq − 1/2). -/
theorem electrostatic_energy_relative_to_two_state_mean (EC nq ng : ℝ) (hEC : 0 < EC) (hng : 0 < ng) :
    4 * EC * (nq - ng) ^ 2 - 4 * EC * (1 / 4 + (ng - 1 / 2) ^ 2) = 4 * EC * nq * (nq - 1) + 4 * EC * (1 - 2 * ng) * (nq - 1 / 2) := by
  ring

/-- At fixed ss, xx and xz, the derivative of the two-level ground state's mean pair number ⟨n⟩ with respect to fj = EJ/h is sin²θ·cosθ/(2fj). -/
theorem mean_pair_number_deriv_josephson_frequency (fj ss xx xz : ℝ) (hfj : 0 < fj) (hss : 0 < ss)
    (hne : √(ss ^ 2 * (xx - xz) ^ 2 + fj ^ 2) ≠ 0)
    (hne1 : ss ^ 2 * (xx - xz) ^ 2 + fj ^ 2 ≠ 0) :
    deriv (fun fj ↦ (1 + ss * (xx - xz) / √(ss ^ 2 * (xx - xz) ^ 2 + fj ^ 2)) / 2) fj = fj ^ 2 / (ss ^ 2 * (xx - xz) ^ 2 + fj ^ 2) / 2 * ((-ss) * (xx - xz) / √(ss ^ 2 * (xx - xz) ^ 2 + fj ^ 2)) / fj := by
  have hder : HasDerivAt (fun fj ↦ (1 + ss * (xx - xz) / √(ss ^ 2 * (xx - xz) ^ 2 + fj ^ 2)) / 2) _ fj :=
    (((hasDerivAt_const _ (ss * (xx - xz))).fun_div ((((hasDerivAt_id' _).fun_pow 2).const_add (ss ^ 2 * (xx - xz) ^ 2)).sqrt hne1) hne).const_add 1).div_const 2
  rw [hder.deriv]
  field_simp
  rw [Real.sq_sqrt (by positivity)]
  ring

/-- At fixed fj, ss and xx, the derivative of the two-level ground state's mean pair number ⟨n⟩ with respect to the degeneracy voltage xz is −(sin²θ/2)·ss/f. -/
theorem mean_pair_number_deriv_degeneracy_voltage (fj ss xx xz : ℝ) (hfj : 0 < fj) (hss : 0 < ss)
    (hne : √(ss ^ 2 * (xx - xz) ^ 2 + fj ^ 2) ≠ 0)
    (hne1 : ss ^ 2 * (xx - xz) ^ 2 + fj ^ 2 ≠ 0) :
    deriv (fun xz ↦ (1 + ss * (xx - xz) / √(ss ^ 2 * (xx - xz) ^ 2 + fj ^ 2)) / 2) xz = (-(fj ^ 2 / (ss ^ 2 * (xx - xz) ^ 2 + fj ^ 2))) / 2 * ss / √(ss ^ 2 * (xx - xz) ^ 2 + fj ^ 2) := by
  have hder : HasDerivAt (fun xz ↦ (1 + ss * (xx - xz) / √(ss ^ 2 * (xx - xz) ^ 2 + fj ^ 2)) / 2) _ xz :=
    (((((hasDerivAt_id' _).const_sub xx).const_mul ss).fun_div ((((((hasDerivAt_id' _).const_sub xx).fun_pow 2).const_mul (ss ^ 2)).add_const (fj ^ 2)).sqrt hne1) hne).const_add 1).div_const 2
  rw [hder.deriv]
  field_simp
  rw [Real.sq_sqrt (by positivity)]
  ring

/-- The energy shift −(EJ²/4)/(8EC − yy) due to an eliminated neighbouring charge state has the derivative −(EJ/(16EC))² with respect to yy at yy = 0. -/
theorem shift_from_eliminated_state_deriv_at_zero (EC EJ : ℝ) (hEC : 0 < EC) (hEJ : 0 < EJ) (hne : 8 * EC - 0 ≠ 0) :
    deriv (fun yy ↦ (-(EJ ^ 2 / 4)) / (8 * EC - yy)) 0 = -(EJ / (16 * EC)) ^ 2 := by
  have hder : HasDerivAt (fun yy ↦ (-(EJ ^ 2 / 4)) / (8 * EC - yy)) _ 0 :=
    (hasDerivAt_const _ (-(EJ ^ 2 / 4))).fun_div ((hasDerivAt_id' _).const_sub (8 * EC)) (by positivity)
  rw [hder.deriv]
  ring

end CooperPairBoxNearChargeDegeneracy
